import Mathlib

/-!
# Error of a transistor lifetime extrapolated from a power-law fit

A transistor's threshold shift follows a power law in stress time: z = As + Bs·x, with x = ln(t/t₀), z = ln(shift/V₀). The log lifetime, where the shift reaches a fixed criterion, is estimated by extrapolating an unweighted least-squares line.

For three readings, p1, p2, p3 are log times, m3 their mean, S3 their summed squared deviations; z1, z2, z3 are log shifts, zb3 their mean, bh3 the fitted slope. Q3 sums the squared residuals of a trial line with slope Be and height Ze at m3.

Generally, Ms is the readings' mean log time, Ms + Ds the true log lifetime; uu and vv are the errors (fitted minus true) of the line's height at Ms and its slope; lam scales both.

For Ni readings equally spaced in log time, Ls = ln(last time/first time) and Xs = ln(lifetime/last time).
-/

open Real

namespace ErrorOfATransistorLifetimeExtrapolated

/-- For three readings with S3 ≠ 0, the sum of squared residuals equals a part independent of the trial line, z1² + z2² + z3² − 3·zb3² − S3·bh3², plus 3(Ze − zb3)² + S3(Be − bh3)². -/
theorem residual_sum_completed_squares_three_readings (p1 p2 p3 z1 z2 z3 Ze Be m3 Q3 S3 bh3 zb3 : ℝ) (hne : S3 ≠ 0)
    (em3 : m3 = (p1 + p2 + p3) / 3)
    (eQ3 : Q3 = (z1 - Ze - Be * (p1 - m3)) ^ 2 + (z2 - Ze - Be * (p2 - m3)) ^ 2 + (z3 - Ze - Be * (p3 - m3)) ^ 2)
    (eS3 : S3 = (p1 - m3) ^ 2 + (p2 - m3) ^ 2 + (p3 - m3) ^ 2)
    (ebh3 : bh3 = ((p1 - m3) * z1 + (p2 - m3) * z2 + (p3 - m3) * z3) / S3)
    (ezb3 : zb3 = (z1 + z2 + z3) / 3) :
    Q3 = z1 ^ 2 + z2 ^ 2 + z3 ^ 2 - 3 * zb3 ^ 2 - S3 * bh3 ^ 2 + 3 * (Ze - zb3) ^ 2 + S3 * (Be - bh3) ^ 2 := by
  subst ezb3 ebh3 eS3 eQ3 em3
  grind

/-- For a positive exponent Bs and positive errors uu and vv, the estimated log lifetime minus the true one equals −(uu + Ds·vv)/(Bs + vv). -/
theorem exact_log_lifetime_error (As Ms Ds Bs uu vv : ℝ) (hBs : 0 < Bs) (huu : 0 < uu) (hvv : 0 < vv) :
    Ms + (As + Bs * (Ms + Ds) - (As + Bs * Ms + 1 * uu)) / (Bs + 1 * vv) - (Ms + Ds) = (-(uu + Ds * vv)) / (Bs + vv) := by
  field_simp
  ring

/-- For positive Bs, uu and vv, with both errors multiplied by lam, the derivative of the log-lifetime error with respect to lam at lam = 0 is −(uu + Ds·vv)/Bs. -/
theorem first_order_log_lifetime_error (As Ms Ds Bs uu vv : ℝ) (hBs : 0 < Bs) (huu : 0 < uu) (hvv : 0 < vv)
    (hne : Bs + 0 * vv ≠ 0) :
    deriv (fun lam ↦ Ms + (As + Bs * (Ms + Ds) - (As + Bs * Ms + lam * uu)) / (Bs + lam * vv) - (Ms + Ds)) 0 = (-(uu + Ds * vv)) / Bs := by
  have hder : HasDerivAt (fun lam ↦ Ms + (As + Bs * (Ms + Ds) - (As + Bs * Ms + lam * uu)) / (Bs + lam * vv) - (Ms + Ds)) _ 0 :=
    ((((((hasDerivAt_id' _).mul_const uu).const_add (As + Bs * Ms)).const_sub (As + Bs * (Ms + Ds))).fun_div (((hasDerivAt_id' _).mul_const vv).const_add Bs) (by positivity)).const_add Ms).sub_const (Ms + Ds)
  rw [hder.deriv]
  field_simp
  ring

/-- For positive Bs, uu and vv, the exact log-lifetime error minus its first-order term equals (uu + Ds·vv)/Bs times (vv/Bs)/(1 + vv/Bs). -/
theorem remainder_of_linearised_log_lifetime_error (As Ms Ds Bs uu vv : ℝ) (hBs : 0 < Bs) (huu : 0 < uu) (hvv : 0 < vv) :
    Ms + (As + Bs * (Ms + Ds) - (As + Bs * Ms + 1 * uu)) / (Bs + 1 * vv) - (Ms + Ds) + (uu + Ds * vv) / Bs = (uu + Ds * vv) / Bs * (vv / Bs) / (1 + vv / Bs) := by
  field_simp
  ring

/-- Let Ls, Xs and Ni be positive with Ni ≠ 1, and insert the equal-spacing values D = Ls/2 + Xs for the distance from the mean log time to the log lifetime and S = Ls²·Ni(Ni + 1)/(12(Ni − 1)) for the summed squared deviations of the log times. The factor 1/Ni + D²/S of the first-order variance of the log lifetime then equals [1 + 12·(Ni − 1)/(Ni + 1)·(1/2 + Xs/Ls)²]/Ni. -/
theorem variance_factor_for_equally_spaced_log_times (Ls Xs Ni : ℝ) (hLs : 0 < Ls) (hXs : 0 < Xs) (hNi : 0 < Ni)
    (hne : Ls ^ 2 * Ni * (Ni + 1) / (12 * (Ni - 1)) ≠ 0) (hne1 : 12 * (Ni - 1) ≠ 0) :
    1 / Ni + (Ls / 2 + Xs) ^ 2 / (Ls ^ 2 * Ni * (Ni + 1) / (12 * (Ni - 1))) = (1 + 12 * (Ni - 1) / (Ni + 1) * (1 / 2 + Xs / Ls) ^ 2) / Ni := by
  field_simp

end ErrorOfATransistorLifetimeExtrapolated
